import Mathlib

/-!
# The pole frequency of off-diagonal elements in the plasmon-pole model

The Hybertsen–Louie model gives each element of a crystal's inverse dielectric matrix one pole ω̃. The f-sum rule and the static Kramers–Kronig relation yield 1/ω̃² = Σ cₙ/ωₙ², with excitation frequencies ωₙ and weights cₙ that sum to one but can be negative off the diagonal. The theorems evaluate this sum in two cases.

In the first, wn is the lower of two excitation frequencies.

The second is a model of silicon with plasma frequency wp, whose electrons are bound with one common frequency wb. Only G = 0 and the eight (111) reciprocal lattice vectors are kept, and the wave vector q → 0. Here sg is the length of the vector with eight components cos θ·ρ(G)/ρ(0), where θ is the angle between q and G and ρ(G) is the density's Fourier coefficient. Nonvanishing wing elements (G,0) have poles at ω±² = wb² + wp²(1 ± sg).
-/

open Real

namespace ThePoleFrequencyOfOffDiagonal

/-- For excitations at wn > 0 and 2·wn with weights −1 and 2, the weighted sum for 1/ω̃² equals the negative value −1/(2·wn²). -/
theorem mixed_sign_weights_give_negative_inverse_square_pole_frequency (wn : ℝ) (hwn : 0 < wn) :
    (-1) / wn ^ 2 + 2 / (2 * wn) ^ 2 = (-1) / (2 * wn ^ 2) := by
  ring

/-- For positive sg, wb and wp and nonzero ω±² = wb² + wp²(1 ± sg), the sum of 1/ω₊² and 1/ω₋² with the wing weights (1 + sg)/(2·sg) and −(1 − sg)/(2·sg) equals wb²/(ω₊²·ω₋²). -/
theorem wing_inverse_square_pole_frequency_closed_form (sg wb wp : ℝ) (hsg : 0 < sg) (hwb : 0 < wb) (hwp : 0 < wp)
    (hne : wb ^ 2 + wp ^ 2 * (1 - sg) ≠ 0)
    (hne1 : (wb ^ 2 + wp ^ 2 * (1 + sg)) * (wb ^ 2 + wp ^ 2 * (1 - sg)) ≠ 0) :
    ((1 + sg) / (wb ^ 2 + wp ^ 2 * (1 + sg)) - (1 - sg) / (wb ^ 2 + wp ^ 2 * (1 - sg))) / (2 * sg) = wb ^ 2 / ((wb ^ 2 + wp ^ 2 * (1 + sg)) * (wb ^ 2 + wp ^ 2 * (1 - sg))) := by
  field_simp
  ring

end ThePoleFrequencyOfOffDiagonal
